import Mathlib

/-!
# Two delta wells: energy dependence of the even coupling and the convergence factor

A particle in one dimension (ħ = m = 1) moves in the potential −λU, where U(x) = g[δ(x)+δ(x−d)] describes two delta wells of strength g>0 and separation d>0. The energy is fixed at −k²/2 with k>0, and q = exp(−kd).

The following are taken as given. Bound states φ±(x) = exp(−k|x|) ± exp(−k|x−d|) occur at the couplings λ± = k/[g(1±q)]. The even state has ∫φ₊²dx = 2(1+q+kdq)/k and ∫Uφ₊²dx = 2g(1+q)²; Ū is the second integral divided by the first. Each iteration of the integral Schrödinger equation at fixed k multiplies the odd component, relative to the even one, by the convergence factor ρ = λ₊/λ₋ = (1−q)/(1+q). The iteration can be read as a weighted random walk that changes wells with probability P = q/(1+q).
-/

open Real

namespace TwoDeltaWellsEnergyDependenceOf

/-- For positive k, g and d, the derivative of the even coupling λ₊ = k/[g(1+q)] with respect to k is (1+q+kdq)/[g(1+q)²], where q = exp(−kd). -/
theorem even_coupling_derivative (k g d : ℝ) (hk : 0 < k) (hg : 0 < g) (hd : 0 < d) :
    deriv (fun k ↦ k / (g * (1 + exp ((-k) * d)))) k = (1 + exp ((-k) * d) + k * d * exp ((-k) * d)) / (g * (1 + exp ((-k) * d)) ^ 2) := by
  have hder : HasDerivAt (fun k ↦ k / (g * (1 + exp ((-k) * d)))) _ k :=
    (hasDerivAt_id' _).fun_div ((((hasDerivAt_id' _).fun_neg.mul_const d).exp.const_add 1).const_mul g) (by positivity)
  rw [hder.deriv]
  field_simp
  ring

/-- For positive k, g and d, the derivative dλ₊/dk equals k times 2(1+q+kdq)/k divided by 2g(1+q)², where q = exp(−kd). With the given values of ∫φ₊²dx and ∫Uφ₊²dx, this is k/Ū. -/
theorem even_coupling_derivative_eq_k_div_mean_depth (k g d : ℝ) (hk : 0 < k) (hg : 0 < g) (hd : 0 < d) :
    deriv (fun k ↦ k / (g * (1 + exp ((-k) * d)))) k = k * (2 * (1 + exp ((-k) * d) + k * d * exp ((-k) * d)) / k) / (2 * g * (1 + exp ((-k) * d)) ^ 2) := by
  have hder : HasDerivAt (fun k ↦ k / (g * (1 + exp ((-k) * d)))) _ k :=
    (hasDerivAt_id' _).fun_div ((((hasDerivAt_id' _).fun_neg.mul_const d).exp.const_add 1).const_mul g) (by positivity)
  rw [hder.deriv]
  field_simp
  ring

/-- For q > 0, the probability P = q/(1+q) of changing wells satisfies 1 − 2P = (1−q)/(1+q), which is the convergence factor ρ. -/
theorem one_sub_two_hopping_probability_eq_convergence_factor (q : ℝ) (hq : 0 < q) :
    1 - 2 * q / (1 + q) = (1 - q) / (1 + q) := by
  field_simp
  ring

end TwoDeltaWellsEnergyDependenceOf
